import Mathlib

/-!
# Kinetic kernel and Lindhard function of a weakly modulated electron gas

A three-dimensional, spin-unpolarised gas of non-interacting electrons at zero temperature, with fixed electron number, feels a weak static potential energy vq·cos(q·r). Its density acquires a modulation nq·cos(q·r). To second order in the amplitude, the energy per volume changes by kk·nq²/4 + vq·nq/2, where the first term is the kinetic part and defines the kinetic kernel kk = K(q). The theorems take kk and vq positive.

The static response function is χ₀ = nq/vq = −1/kk = −N(0)·F(x), where N(0) is the density of states per volume at the Fermi level (both spins), x = q/(2k_F), and k_F is the Fermi wave number. The closed form of the Lindhard function, F(x) = 1/2 + (1 − x²)/(4x)·ln|(1 + x)/(1 − x)|, is taken as given, and Fs denotes its value at x. Lean's real log is the logarithm of the absolute value.
-/

open Real

namespace KineticKernelAndLindhardFunctionOf

/-- The derivative of the second-order energy change per volume with respect to the density amplitude nq vanishes at nq = −vq/kk. -/
theorem energy_stationary_at_induced_amplitude (kk vq : ℝ) (hkk : 0 < kk) (hvq : 0 < vq) :
    deriv (fun nq ↦ kk * nq ^ 2 / 4 + vq * nq / 2) ((-vq) / kk) = 0 := by
  have hder : HasDerivAt (fun nq ↦ kk * nq ^ 2 / 4 + vq * nq / 2) _ ((-vq) / kk) :=
    ((((hasDerivAt_id' _).fun_pow 2).const_mul kk).div_const 4).fun_add (((hasDerivAt_id' _).const_mul vq).div_const 2)
  rw [hder.deriv]
  grind

/-- At the density amplitude nq = −vq/kk, the second-order energy change per volume equals −vq²/(4·kk). -/
theorem energy_change_at_induced_amplitude (kk vq : ℝ) (hkk : 0 < kk) (hvq : 0 < vq) :
    kk * ((-vq) / kk) ^ 2 / 4 + vq * ((-vq) / kk) / 2 = (-vq ^ 2) / (4 * kk) := by
  field_simp
  ring

/-- For x > 0 and x ≠ 1, the closed form of the Lindhard function satisfies F(x) + F(1/x) = 1. -/
theorem lindhard_values_at_reciprocal_arguments_sum_to_one (x Fs : ℝ) (hx : 0 < x) (hne : 1 - x ≠ 0) (hne1 : 1 / x - 1 ≠ 0)
    (eFs : Fs = 1 / 2 + (1 - x ^ 2) / (4 * x) * log ((1 + x) / (1 - x))) :
    Fs + 1 / 2 + (1 - 1 / x ^ 2) / (4 / x) * log ((1 + 1 / x) / (1 / x - 1)) = 1 := by
  subst eFs
  field_simp
  ring

end KineticKernelAndLindhardFunctionOf
